import Mathlib

/-!
# Nuclear spin weights of the Berry pseudorotation levels of a trigonal bipyramid

In a trigonal bipyramid XY₅, Berry pseudorotation links 20 labelled structures. Tunnelling with coupling β splits a totally symmetric J = 0 level of energy E₀ into six levels E₀ + kβ. The five ligand nuclei are identical fermions of spin I, with n = 2I + 1 spin states each; the theorems treat n as a positive real number.

A level's weight counts its antisymmetric space-and-spin states, spatial degeneracy included. It is taken to be the character sum (1/120) Σ N·sgn·χ·nᶻ over the classes of the permutation group S₅. Here N is the class size, sgn the permutation sign, χ the level's spatial character and z the number of cycles.

The symbols w3, w2, w1, wm1, wm2, wm3 denote the weights for k = 3, 2, 1, −1, −2, −3, respectively. The hypotheses give them in factorised form.
-/

open Real

namespace NuclearSpinWeightsOfTheBerry

/-- For the spatially nondegenerate, even-parity level k = 3, the character sum equals the factorised weight w3 = n(n − 1)(n − 2)(n − 3)(n − 4)/120. -/
theorem character_sum_factorises_k_three (n w3 : ℝ) (hn : 0 < n) (ew3 : w3 = n * (n - 1) * (n - 2) * (n - 3) * (n - 4) / 120) :
    (n ^ 5 - 10 * n ^ 4 + 15 * n ^ 3 + 20 * n ^ 3 - 20 * n ^ 2 - 30 * n ^ 2 + 24 * n) / 120 = w3 := by
  subst ew3
  ring

/-- For the spatially nondegenerate, odd-parity level k = −3, the character sum equals the factorised weight wm3 = n(n + 1)(n + 2)(n + 3)(n + 4)/120. -/
theorem character_sum_factorises_k_minus_three (n wm3 : ℝ) (hn : 0 < n) (ewm3 : wm3 = n * (n + 1) * (n + 2) * (n + 3) * (n + 4) / 120) :
    (n ^ 5 + 10 * n ^ 4 + 15 * n ^ 3 + 20 * n ^ 3 + 20 * n ^ 2 + 30 * n ^ 2 + 24 * n) / 120 = wm3 := by
  subst ewm3
  ring

/-- For the spatially fourfold degenerate, odd-parity level k = 2, the character sum equals the factorised weight w2 = n(n² − 1)(n + 2)(n + 3)/30. -/
theorem character_sum_factorises_k_two (n w2 : ℝ) (hn : 0 < n) (ew2 : w2 = n * (n ^ 2 - 1) * (n + 2) * (n + 3) / 30) :
    (4 * n ^ 5 + 10 * 2 * n ^ 4 + 20 * n ^ 3 - 20 * n ^ 2 - 24 * n) / 120 = w2 := by
  subst ew2
  ring

/-- For the spatially fourfold degenerate, even-parity level k = −2, the character sum equals the factorised weight wm2 = n(n² − 1)(n − 2)(n − 3)/30. -/
theorem character_sum_factorises_k_minus_two (n wm2 : ℝ) (hn : 0 < n) (ewm2 : wm2 = n * (n ^ 2 - 1) * (n - 2) * (n - 3) / 30) :
    (4 * n ^ 5 - 10 * 2 * n ^ 4 + 20 * n ^ 3 + 20 * n ^ 2 - 24 * n) / 120 = wm2 := by
  subst ewm2
  ring

/-- For the spatially fivefold degenerate, even-parity level k = 1, the character sum equals the factorised weight w1 = n²(n² − 1)(n − 2)/24. -/
theorem character_sum_factorises_k_one (n w1 : ℝ) (hn : 0 < n) (ew1 : w1 = n ^ 2 * (n ^ 2 - 1) * (n - 2) / 24) :
    (5 * n ^ 5 - 10 * n ^ 4 + 15 * n ^ 3 - 20 * n ^ 3 - 20 * n ^ 2 + 30 * n ^ 2) / 120 = w1 := by
  subst ew1
  ring

/-- For the spatially fivefold degenerate, odd-parity level k = −1, the character sum equals the factorised weight wm1 = n²(n² − 1)(n + 2)/24. -/
theorem character_sum_factorises_k_minus_one (n wm1 : ℝ) (hn : 0 < n) (ewm1 : wm1 = n ^ 2 * (n ^ 2 - 1) * (n + 2) / 24) :
    (5 * n ^ 5 + 10 * n ^ 4 + 15 * n ^ 3 - 20 * n ^ 3 + 20 * n ^ 2 - 30 * n ^ 2) / 120 = wm1 := by
  subst ewm1
  ring

/-- The factorised weights of the six pseudorotation levels add up to (n⁵ + 5n³)/6. -/
theorem sum_of_six_level_weights (n w1 w2 w3 wm1 wm2 wm3 : ℝ) (hn : 0 < n) (ew1 : w1 = n ^ 2 * (n ^ 2 - 1) * (n - 2) / 24)
    (ew2 : w2 = n * (n ^ 2 - 1) * (n + 2) * (n + 3) / 30)
    (ew3 : w3 = n * (n - 1) * (n - 2) * (n - 3) * (n - 4) / 120)
    (ewm1 : wm1 = n ^ 2 * (n ^ 2 - 1) * (n + 2) / 24)
    (ewm2 : wm2 = n * (n ^ 2 - 1) * (n - 2) * (n - 3) / 30)
    (ewm3 : wm3 = n * (n + 1) * (n + 2) * (n + 3) * (n + 4) / 120) :
    w3 + w2 + w1 + wm1 + wm2 + wm3 = (n ^ 5 + 5 * n ^ 3) / 6 := by
  subst ewm3 ewm2 ewm1 ew3 ew2 ew1
  ring

end NuclearSpinWeightsOfTheBerry
